import Mathlib

/-!
# Absorption at the bottom of a resist film: derivatives in the absorption coefficient

Light enters a homogeneous resist film at normal incidence through its top surface. Reflection at both surfaces and scattering are neglected. A photon that has reached a given depth is absorbed in the next dz with probability a dz, so it reaches depth z with probability exp(−a z). Here a is the absorption coefficient of the intensity (with natural logarithms), T is the thickness of the film, and d is the thickness of a slice at the bottom of the film, which is part of T. The absorbed density at the bottom, per unit depth and per incident photon, is a exp(−a T). The probability that an incident photon is absorbed in the bottom slice is exp(−a T) (exp(a d) − 1).
-/

open Real

namespace AbsorptionAtTheBottomOfA

/-- The derivative of the absorbed density at the film bottom, a exp(−a T), with respect to the absorption coefficient a is (1 − a T) exp(−a T). -/
theorem deriv_bottom_absorbed_density (a T : ℝ) (ha : 0 < a) (hT : 0 < T) :
    deriv (fun a ↦ a * exp ((-a) * T)) a = (1 - a * T) * exp ((-a) * T) := by
  have hder : HasDerivAt (fun a ↦ a * exp ((-a) * T)) _ a :=
    (hasDerivAt_id' _).fun_mul ((hasDerivAt_id' _).fun_neg.mul_const T).exp
  rw [hder.deriv]
  ring

/-- The derivative of the probability that an incident photon is absorbed in the bottom slice of thickness d, with respect to the absorption coefficient a, is exp(−a T) (T − (T − d) exp(a d)). -/
theorem deriv_bottom_slice_absorption_probability (a T d : ℝ) (ha : 0 < a) (hT : 0 < T) (hd : 0 < d) :
    deriv (fun a ↦ exp ((-a) * T) * (exp (a * d) - 1)) a = exp ((-a) * T) * (T - (T - d) * exp (a * d)) := by
  have hder : HasDerivAt (fun a ↦ exp ((-a) * T) * (exp (a * d) - 1)) _ a :=
    ((hasDerivAt_id' _).fun_neg.mul_const T).exp.fun_mul (((hasDerivAt_id' _).mul_const d).exp.sub_const 1)
  rw [hder.deriv]
  ring

end AbsorptionAtTheBottomOfA
